import Mathlib

/-!
# The monopole of a rotating diatomic molecule: Landau ladder, spin uncoupling and bond stretching

A diatomic molecule has rotational constant B at bond length R₀. Adiabatically, the axial electronic angular momentum q = Ω acts as a monopole charge, giving rotational energy BK, K = J(J+1)−q², at total angular momentum J = q+k (units of ħ).

In a ²Π state with spin–orbit constant A, y = A/B; u and uJ both mean J(J+1)−3/4. Neglecting mixing with Λ = 0, the Hamiltonian divided by B has diagonal entries u+1∓(2−y)/2 for Ω = 3/2, 1/2 and coupling −√u. Its lower level is E/B = u+1−√((2−y)²+4u)/2.

For a harmonic bond with vibrational quantum ħω and relative stretch s = R/R₀−1, the effective radial potential divided by BK is s²/etaS+1/(1+s)², where etaS = K/(ħω/(2B))². The condition for its minimum, etaS = s(1+s)³, is assumed; Vmin is the minimum value divided by BK.
-/

open Real

namespace TheMonopoleOfARotatingDiatomic

/-- For positive q and k, the rotational energy J(J+1) − q² at J = q + k, in units of B, is the Landau ladder term 2q(k + 1/2) plus k(k+1). -/
theorem rotational_energy_eq_landau_ladder_add_correction (q k : ℝ) (hq : 0 < q) (hk : 0 < k) :
    (q + k) * (q + k + 1) - q ^ 2 = 2 * q * (k + 1 / 2) + k * (k + 1) := by
  ring

/-- In units of B, the Ω = 3/2 diagonal entry of the Hamiltonian is the sum of the rotational energy J(J+1) − 9/4 for monopole charge 3/2, the Born–Huang energy 3/2 and the spin–orbit energy y/2. -/
theorem diagonal_entry_eq_adiabatic_level (J y uJ : ℝ) (hJ : 0 < J) (euJ : uJ = J * (J + 1) - 3 / 4) :
    uJ + 1 - (2 - y) / 2 = J * (J + 1) - 9 / 4 + 3 / 2 + y / 2 := by
  subst euJ
  ring

/-- The quantity (2−y)² + 4uJ under the square root in the lower ²Π level equals 4(J + 1/2)² + y(y−4). -/
theorem spin_uncoupling_discriminant_eq (J y uJ : ℝ) (hJ : 0 < J) (euJ : uJ = J * (J + 1) - 3 / 4) :
    (2 - y) ^ 2 + 4 * uJ = 4 * (J + 1 / 2) ^ 2 + y * (y - 4) := by
  subst euJ
  ring

/-- At fixed u > 0, the derivative of the lower level E/B with respect to the spin–orbit ratio y is (2−y)/(2√((2−y)² + 4u)). -/
theorem deriv_lower_level_wrt_spin_orbit_ratio (u y : ℝ) (hu : 0 < u) (hne : 2 * √((2 - y) ^ 2 + 4 * u) ≠ 0) :
    deriv (fun y ↦ u + 1 - √((2 - y) ^ 2 + 4 * u) / 2) y = (2 - y) / (2 * √((2 - y) ^ 2 + 4 * u)) := by
  have hder : HasDerivAt (fun y ↦ u + 1 - √((2 - y) ^ 2 + 4 * u) / 2) _ y :=
    ((((((hasDerivAt_id' _).const_sub 2).fun_pow 2).add_const (4 * u)).sqrt (by positivity)).div_const 2).const_sub (u + 1)
  rw [hder.deriv]
  ring

/-- At a stretch s > 0 satisfying etaS = s(1+s)³, the harmonic and centrifugal terms of the effective potential, in units of BK, add up to Vmin = (1+2s)/(1+s)³. -/
theorem effective_potential_at_equilibrium_stretch (s Vmin etaS : ℝ) (hs : 0 < s) (eVmin : Vmin = (1 + 2 * s) / (1 + s) ^ 3)
    (eetaS : etaS = s * (1 + s) ^ 3) :
    s ^ 2 / etaS + 1 / (1 + s) ^ 2 = Vmin := by
  subst eetaS eVmin
  field_simp
  ring

end TheMonopoleOfARotatingDiatomic
